import Mathlib

/-!
# Long-range order, sublattice occupations and superlattice scattering in a binary crystal

A vacancy-free crystal of atoms A and B has sublattices α and β with site fractions y and 1−y (B2 structure: y = 1/2, α cube corners, β body centres). x is the atomic fraction of A and Sx the long-range order parameter. The fractions of α and β sites holding A are taken as pa = x+(1−y)·Sx and pb = x−y·Sx. fa and fb are the real scattering factors of A and B; ga and gb are the mean scattering factors of α and β.

A site's occupation σ is 1 for A, 0 for B. For N B2 sites at positions r, wave vector q has weight |(1/N)·Σ(σ−x)·exp(iq·r)|², with Σ running over sites. The diffuse weight, the sum of these weights over all allowed q (modulo fundamental reflections) except zero and the superlattice vector, is taken as [pa(1−pa)+pb(1−pb)]/2.
-/

open Real

namespace LongRangeOrderSublatticeOccupationsAnd

/-- The occupations pa and pb, weighted by the site fractions y and 1−y, average to the atomic fraction x of A. -/
theorem sublattice_occupations_average_to_composition (x y Sx pa pb : ℝ) (hx : 0 < x) (hy : 0 < y) (hSx : 0 < Sx) (epa : pa = x + (1 - y) * Sx)
    (epb : pb = x - y * Sx) :
    y * pa + (1 - y) * pb = x := by
  subst epb epa
  ring

/-- For y ≠ 1, the excess pa−x of the α occupation over the composition, divided by 1−y, equals the order parameter Sx. -/
theorem order_parameter_from_alpha_occupation (x y Sx pa : ℝ) (hx : 0 < x) (hy : 0 < y) (hSx : 0 < Sx) (hne : 1 - y ≠ 0)
    (epa : pa = x + (1 - y) * Sx) :
    (pa - x) / (1 - y) = Sx := by
  subst epa
  field_simp
  ring

/-- The difference pa−pb of the two sublattice occupations equals the order parameter Sx. -/
theorem occupation_difference_eq_order_parameter (x y Sx pa pb : ℝ) (hx : 0 < x) (hy : 0 < y) (hSx : 0 < Sx) (epa : pa = x + (1 - y) * Sx)
    (epb : pb = x - y * Sx) :
    pa - pb = Sx := by
  subst epb epa
  ring

/-- When the order parameter equals x/y, the fraction of β sites holding A is zero. -/
theorem beta_occupation_zero_at_order_x_div_y (x y : ℝ) (hx : 0 < x) (hy : 0 < y) :
    x - y * (x / y) = 0 := by
  field_simp
  ring

/-- For y ≠ 1, when the order parameter equals (1−x)/(1−y), the fraction of α sites holding A is one. -/
theorem alpha_occupation_one_at_order_one_sub_x_div_one_sub_y (x y : ℝ) (hx : 0 < x) (hy : 0 < y) (hne : 1 - y ≠ 0) :
    x + (1 - y) * ((1 - x) / (1 - y)) = 1 := by
  field_simp
  ring

/-- With a fraction x of the sites holding A and 1−x holding B, the mean of (σ−x)² over the sites equals x(1−x). -/
theorem mean_square_occupation_deviation (x : ℝ) (hx : 0 < x) :
    x * (1 - x) ^ 2 + (1 - x) * x ^ 2 = x * (1 - x) := by
  ring

/-- For B2, the expression [pa(1−pa)+pb(1−pb)]/2 for the diffuse weight equals x(1−x) − Sx²/4. -/
theorem b2_diffuse_weight_in_terms_of_order_parameter (x Sx : ℝ) (hx : 0 < x) (hSx : 0 < Sx) :
    ((x + (1 - 1 / 2) * Sx) * (1 - (x + (1 - 1 / 2) * Sx)) + (x - 1 / 2 * Sx) * (1 - (x - 1 / 2 * Sx))) / 2 = x * (1 - x) - Sx ^ 2 / 4 := by
  ring

/-- For B2, if the superlattice weight is wrongly taken to be Sx/4, linear in the order parameter, its sum with the diffuse weight is x(1−x) + Sx(1−Sx)/4. -/
theorem total_weight_under_wrong_linear_law (x Sx : ℝ) (hx : 0 < x) (hSx : 0 < Sx) :
    Sx / 4 + ((x + (1 - 1 / 2) * Sx) * (1 - (x + (1 - 1 / 2) * Sx)) + (x - 1 / 2 * Sx) * (1 - (x - 1 / 2 * Sx))) / 2 = x * (1 - x) + Sx * (1 - Sx) / 4 := by
  ring

/-- For ten B2 cells with 8 A and 2 B atoms on the corners and 1 A and 9 B atoms on the centres, the 100 amplitude, corners minus centres, is 7(fa−fb). -/
theorem superlattice_amplitude_of_ten_b2_cells (fa fb : ℝ) (hfa : 0 < fa) (hfb : 0 < fb) :
    8 * fa + 2 * fb - (fa + 9 * fb) = 7 * (fa - fb) := by
  ring

/-- The mean scattering factor ga of the α sublattice equals the crystal's average x·fa+(1−x)·fb plus (1−y)·Sx·(fa−fb). -/
theorem alpha_mean_scattering_factor (x y Sx fa fb pa ga : ℝ) (hx : 0 < x) (hy : 0 < y) (hSx : 0 < Sx) (hfa : 0 < fa)
    (hfb : 0 < fb) (epa : pa = x + (1 - y) * Sx) (ega : ga = pa * fa + (1 - pa) * fb) :
    ga = x * fa + (1 - x) * fb + (1 - y) * Sx * (fa - fb) := by
  subst ega epa
  ring

/-- The mean scattering factor gb of the β sublattice equals the crystal's average x·fa+(1−x)·fb minus y·Sx·(fa−fb). -/
theorem beta_mean_scattering_factor (x y Sx fa fb pb gb : ℝ) (hx : 0 < x) (hy : 0 < y) (hSx : 0 < Sx) (hfa : 0 < fa)
    (hfb : 0 < fb) (epb : pb = x - y * Sx) (egb : gb = pb * fa + (1 - pb) * fb) :
    gb = x * fa + (1 - x) * fb - y * Sx * (fa - fb) := by
  subst egb epb
  ring

/-- For B2, if the order parameter 2x, at which β holds no A atoms, is wrongly replaced by its square (2x)², the formula x−Sx/2 for the fraction of β sites holding A returns x(1−2x). -/
theorem apparent_antisite_fraction_from_squared_order_parameter (x : ℝ) (hx : 0 < x) :
    x - (2 * x) ^ 2 / 2 = x * (1 - 2 * x) := by
  ring

end LongRangeOrderSublatticeOccupationsAnd
